import Mathlib

/-!
# Transport coefficients of labelled and host atoms in a pure crystal

A crystal of one element contains randomly distributed labelled atoms and otherwise identical host atoms, which move by exchange with isolated vacancies. The fluxes are linear in the forces on the two species, with two direct and two cross coefficients. x is the labelled fraction of the atoms, and L is the total atomic flux per unit of a common force on every atom. The correlation factor f is the tracer diffusion coefficient divided by its value for independent successive jumps. The premises give the direct coefficients x L (f + x(1 − f)) for labelled atoms and (1 − x) L (f + (1 − x)(1 − f)) for host atoms, and x(1 − x)(1 − f) L for each cross coefficient. t is the absolute temperature, and qq is the activation energy of tracer diffusion divided by Boltzmann's constant. With composition, geometry and the diffusion prefactor fixed, the coefficients are proportional to exp(−qq/t)/t.
-/

open Real

namespace TransportCoefficientsOfLabelledAndHost

/-- The two direct coefficients and the two equal cross coefficients add up to the total coefficient L. -/
theorem direct_and_cross_coefficients_sum_to_total (x f L : ℝ) (hx : 0 < x) (hf : 0 < f) (hL : 0 < L) :
    x * L * (f + x * (1 - f)) + 2 * x * (1 - x) * (1 - f) * L + (1 - x) * L * (f + (1 - x) * (1 - f)) = L := by
  ring

/-- The logarithm of the temperature factor exp(−qq/t)/t of the transport coefficients has the derivative (qq/t − 1)/t with respect to the temperature t. -/
theorem log_temperature_factor_deriv (t qq : ℝ) (ht : 0 < t) (hqq : 0 < qq) :
    deriv (fun t ↦ log (exp ((-qq) / t) / t)) t = (qq / t - 1) / t := by
  have hder : HasDerivAt (fun t ↦ log (exp ((-qq) / t) / t)) _ t :=
    (((hasDerivAt_const _ (-qq)).fun_div (hasDerivAt_id' _) (by positivity)).exp.fun_div (hasDerivAt_id' _) (by positivity)).log (by positivity)
  rw [hder.deriv]
  field_simp
  ring

/-- If the cross term supplies the share (1 − x)(1 − f) of the labelled flux under a common force, the remaining share is f + x(1 − f). -/
theorem direct_share_eq_one_sub_cross_share (x f : ℝ) (hx : 0 < x) (hf : 0 < f) :
    1 - (1 - x) * (1 - f) = f + x * (1 - f) := by
  ring

end TransportCoefficientsOfLabelledAndHost
